import Mathlib

/-!
# Swing and occupation difference of an ideal Dirac-source transistor

In an n-type transistor, a wide graphene source with linear bands feeds electrons over a gate-controlled barrier. All source modes pass above the barrier top E_b and none below it. The source's Dirac point E_D and Fermi level E_F and the drain voltage V_D > 0 are fixed, and the gate shifts E_b by −q per unit of gate voltage. Source and drain have temperature T; k is Boltzmann's constant and q the elementary charge.

The depth of the barrier top below the Dirac point, in units of kT, is u = (E_D − E_b)/kT. The swing S is the gate voltage per decade of current, and S₀ = ln(10)·kT/q. With Boltzmann occupation, S/S₀ = 1 − 1/u + 2e^(−u)/u for u > 0.

For Fermi–Dirac occupation at electron energy E, x = (E − E_F)/kT and y = qV_D/kT. The drain Fermi level is E_F − qV_D.
-/

open Real

namespace SwingAndOccupationDifferenceOfAn

/-- For a barrier top below the Dirac point (u > 0), the derivative of the swing ratio S/S₀ = 1 − 1/u + 2e^(−u)/u with respect to u is (1 − 2(1 + u)e^(−u))/u². -/
theorem deriv_swing_ratio (u : ℝ) (hu : 0 < u) :
    deriv (fun u ↦ 1 - 1 / u + 2 * exp (-u) / u) u = (1 - 2 * (1 + u) * exp (-u)) / u ^ 2 := by
  have hder : HasDerivAt (fun u ↦ 1 - 1 / u + 2 * exp (-u) / u) _ u :=
    (((hasDerivAt_const _ 1).fun_div (hasDerivAt_id' _) (by positivity)).const_sub 1).fun_add (((hasDerivAt_id' _).fun_neg.exp.const_mul 2).fun_div (hasDerivAt_id' _) (by positivity))
  rw [hder.deriv]
  ring

/-- At an energy above the source Fermi level and for a positive drain voltage, the Fermi–Dirac occupation of the source minus that of the drain equals the Boltzmann difference e^(−x)(1 − e^(−y)) divided by (1 + e^(−x))(1 + e^(−x−y)). -/
theorem fermi_dirac_difference_eq_boltzmann_difference_div (x y : ℝ) (hx : 0 < x) (hy : 0 < y) :
    1 / (exp x + 1) - 1 / (exp (x + y) + 1) = exp (-x) * (1 - exp (-y)) / ((1 + exp (-x)) * (1 + exp ((-x) - y))) := by
  simp only [Real.exp_add, Real.exp_sub, Real.exp_neg]
  field_simp
  ring

end SwingAndOccupationDifferenceOfAn
